import Mathlib

/-!
# Error factor of the staggered device–circuit iteration in a backward Euler step

A device (conductance gs, capacitance cs) loads a node with capacitance cl to ground, fed from constant source voltage us through resistance rs. Backward Euler advances the accepted voltage vn by step dt. In each pass, the device solver turns trial voltage vv into a current, which the circuit solver turns into voltage Phi; lamS is the signed error factor per pass. YdS, YcS are the device's and circuit's step admittances, bdS, bcS their currents known beforehand, and vstar the coupled step's solution. tauS is the time constant, vinf the final voltage, vt the exact transient at time t, starting from vn. th is the weight rs·cl/(rs·cl + dt); hcS, when positive, is the step where lamS = −1. In the nonlinear example, x and t are instead the dimensionless trial and accepted voltages, and gs, cs scale the current and charge.
-/

open Real

namespace ErrorFactorOfTheStaggeredDevice

/-- The voltage vstar = (bcS + bdS)/(YcS + YdS) satisfies the backward Euler form of Kirchhoff's current law: the currents into both capacitances and the device conductance add up to the current through the feed resistance. -/
theorem coupled_solution_satisfies_discrete_current_law (gs cs cl rs dt vn us YcS YdS bcS bdS vstar : ℝ) (hgs : 0 < gs) (hcs : 0 < cs)
    (hcl : 0 < cl) (hrs : 0 < rs) (hdt : 0 < dt) (eYcS : YcS = 1 / rs + cl / dt)
    (eYdS : YdS = gs + cs / dt) (ebcS : bcS = us / rs + cl * vn / dt)
    (ebdS : bdS = cs * vn / dt) (evstar : vstar = (bcS + bdS) / (YcS + YdS)) :
    (cl + cs) * (vstar - vn) / dt + gs * vstar = (us - vstar) / rs := by
  subst evstar ebdS ebcS eYdS eYcS
  field_simp
  ring

/-- The transient vt = vinf + (vn − vinf)·exp(−t/tauS) satisfies the node equation (cs + cl)·d(vt)/dt = us/rs − (gs + 1/rs)·vt at times t > 0, where the derivative is with respect to t. -/
theorem exponential_transient_satisfies_node_equation (gs cs cl rs t vn us tauS vinf vt : ℝ) (hgs : 0 < gs) (hcs : 0 < cs) (hcl : 0 < cl)
    (hrs : 0 < rs) (ht : 0 < t) (etauS : tauS = (cs + cl) / (gs + 1 / rs))
    (evinf : vinf = us / (1 + gs * rs)) (evt : vt = vinf + (vn - vinf) * exp ((-t) / tauS)) :
    (cs + cl) * deriv (fun t ↦ us / (1 + gs * rs) + (vn - us / (1 + gs * rs)) * exp ((-t) / ((cs + cl) / (gs + 1 / rs)))) t = us / rs - (gs + 1 / rs) * vt := by
  subst evt evinf etauS
  have hder : HasDerivAt (fun t ↦ us / (1 + gs * rs) + (vn - us / (1 + gs * rs)) * exp ((-t) / ((cs + cl) / (gs + 1 / rs)))) _ t :=
    (((hasDerivAt_id' _).fun_neg.div_const ((cs + cl) / (gs + 1 / rs))).exp.const_mul (vn - us / (1 + gs * rs))).const_add (us / (1 + gs * rs))
  rw [hder.deriv]
  field_simp
  ring

/-- One coupled backward Euler step divides the deviation from the final voltage by 1 + dt/tauS. -/
theorem coupled_step_reduces_deviation_from_final_voltage (gs cs cl rs dt vn us tauS vinf YcS YdS bcS bdS vstar : ℝ) (hgs : 0 < gs) (hcs : 0 < cs)
    (hcl : 0 < cl) (hrs : 0 < rs) (hdt : 0 < dt) (etauS : tauS = (cs + cl) / (gs + 1 / rs))
    (evinf : vinf = us / (1 + gs * rs)) (eYcS : YcS = 1 / rs + cl / dt)
    (eYdS : YdS = gs + cs / dt) (ebcS : bcS = us / rs + cl * vn / dt)
    (ebdS : bdS = cs * vn / dt) (evstar : vstar = (bcS + bdS) / (YcS + YdS)) :
    vstar - vinf = (vn - vinf) / (1 + dt / tauS) := by
  subst evstar ebdS ebcS eYdS eYcS evinf etauS
  field_simp
  ring

/-- One pass multiplies the voltage error, measured from the coupled solution, by lamS = −(gs + cs/dt)/(1/rs + cl/dt). -/
theorem pass_multiplies_error_by_factor (gs cs cl rs dt vn us vv Phi lamS YcS YdS bcS bdS vstar : ℝ) (hgs : 0 < gs)
    (hcs : 0 < cs) (hcl : 0 < cl) (hrs : 0 < rs) (hdt : 0 < dt)
    (ePhi : Phi = (us / rs + cl * vn / dt - (gs * vv + cs * (vv - vn) / dt)) / (1 / rs + cl / dt))
    (elamS : lamS = (-(gs + cs / dt)) / (1 / rs + cl / dt)) (eYcS : YcS = 1 / rs + cl / dt)
    (eYdS : YdS = gs + cs / dt) (ebcS : bcS = us / rs + cl * vn / dt)
    (ebdS : bdS = cs * vn / dt) (evstar : vstar = (bcS + bdS) / (YcS + YdS)) :
    Phi - vstar = lamS * (vv - vstar) := by
  subst evstar ebdS ebcS eYdS eYcS elamS ePhi
  field_simp
  ring

/-- The voltage change made by one pass is lamS − 1 times the error before that pass. -/
theorem change_in_one_pass_proportional_to_error (gs cs cl rs dt vn us vv Phi lamS YcS YdS bcS bdS vstar : ℝ) (hgs : 0 < gs)
    (hcs : 0 < cs) (hcl : 0 < cl) (hrs : 0 < rs) (hdt : 0 < dt)
    (ePhi : Phi = (us / rs + cl * vn / dt - (gs * vv + cs * (vv - vn) / dt)) / (1 / rs + cl / dt))
    (elamS : lamS = (-(gs + cs / dt)) / (1 / rs + cl / dt)) (eYcS : YcS = 1 / rs + cl / dt)
    (eYdS : YdS = gs + cs / dt) (ebcS : bcS = us / rs + cl * vn / dt)
    (ebdS : bdS = cs * vn / dt) (evstar : vstar = (bcS + bdS) / (YcS + YdS)) :
    Phi - vv = (lamS - 1) * (vv - vstar) := by
  subst evstar ebdS ebcS eYdS eYcS elamS ePhi
  field_simp
  ring

/-- The negative of the error factor equals (cs + gs·dt)/(cl + dt/rs), the ratio of the device's to the circuit's charge per unit voltage over one step. -/
theorem error_factor_as_charge_ratio (gs cs cl rs dt lamS : ℝ) (hgs : 0 < gs) (hcs : 0 < cs) (hcl : 0 < cl) (hrs : 0 < rs)
    (hdt : 0 < dt) (elamS : lamS = (-(gs + cs / dt)) / (1 / rs + cl / dt)) :
    -lamS = (cs + gs * dt) / (cl + dt / rs) := by
  subst elamS
  field_simp
  ring

/-- The negative of the error factor is the weighted mean of the capacitance ratio cs/cl and the product gs·rs, with weights th and 1 − th. -/
theorem error_factor_as_weighted_mean (gs cs cl rs dt lamS th : ℝ) (hgs : 0 < gs) (hcs : 0 < cs) (hcl : 0 < cl) (hrs : 0 < rs)
    (hdt : 0 < dt) (elamS : lamS = (-(gs + cs / dt)) / (1 / rs + cl / dt))
    (eth : th = rs * cl / (rs * cl + dt)) :
    -lamS = th * cs / cl + (1 - th) * gs * rs := by
  subst eth elamS
  field_simp
  ring

/-- The margin 1 + lamS, multiplied by the positive quantity cl + dt/rs, equals dt·(1 − gs·rs)/rs − (cs − cl). -/
theorem error_factor_margin_from_minus_one (gs cs cl rs dt lamS : ℝ) (hgs : 0 < gs) (hcs : 0 < cs) (hcl : 0 < cl) (hrs : 0 < rs)
    (hdt : 0 < dt) (elamS : lamS = (-(gs + cs / dt)) / (1 / rs + cl / dt)) :
    (1 + lamS) * (cl + dt / rs) = dt * (1 - gs * rs) / rs - (cs - cl) := by
  subst elamS
  field_simp
  ring

/-- For gs·rs ≠ 1, the ratio of hcS = rs·(cs − cl)/(1 − gs·rs) to the time constant is (cs − cl)/(cs + cl) times (1 + gs·rs)/(1 − gs·rs). -/
theorem critical_step_over_time_constant (gs cs cl rs hcS tauS : ℝ) (hgs : 0 < gs) (hcs : 0 < cs) (hcl : 0 < cl) (hrs : 0 < rs)
    (hne : 1 - gs * rs ≠ 0) (ehcS : hcS = rs * (cs - cl) / (1 - gs * rs))
    (etauS : tauS = (cs + cl) / (gs + 1 / rs)) :
    hcS / tauS = (cs - cl) / (cs + cl) * (1 + gs * rs) / (1 - gs * rs) := by
  subst etauS ehcS
  field_simp
  ring

/-- If the iteration starts from the accepted voltage, its initial error vn − vstar is the fraction dt/(tauS + dt) of the deviation vn − vinf. -/
theorem starting_error_from_accepted_voltage (gs cs cl rs dt vn us tauS vinf YcS YdS bcS bdS vstar : ℝ) (hgs : 0 < gs) (hcs : 0 < cs)
    (hcl : 0 < cl) (hrs : 0 < rs) (hdt : 0 < dt) (etauS : tauS = (cs + cl) / (gs + 1 / rs))
    (evinf : vinf = us / (1 + gs * rs)) (eYcS : YcS = 1 / rs + cl / dt)
    (eYdS : YdS = gs + cs / dt) (ebcS : bcS = us / rs + cl * vn / dt)
    (ebdS : bdS = cs * vn / dt) (evstar : vstar = (bcS + bdS) / (YcS + YdS)) :
    vn - vstar = (vn - vinf) * dt / (tauS + dt) := by
  subst evstar ebdS ebcS eYdS eYcS evinf etauS
  field_simp
  ring

/-- For the linear device, the derivative of the voltage returned by one pass with respect to the trial voltage equals lamS at every trial voltage. -/
theorem linear_pass_map_slope_eq_error_factor (gs cs cl rs dt vn us vv lamS : ℝ) (hgs : 0 < gs) (hcs : 0 < cs) (hcl : 0 < cl)
    (hrs : 0 < rs) (hdt : 0 < dt) (elamS : lamS = (-(gs + cs / dt)) / (1 / rs + cl / dt)) :
    deriv (fun vv ↦ (us / rs + cl * vn / dt - (gs * vv + cs * (vv - vn) / dt)) / (1 / rs + cl / dt)) vv = lamS := by
  subst elamS
  have hder : HasDerivAt (fun vv ↦ (us / rs + cl * vn / dt - (gs * vv + cs * (vv - vn) / dt)) / (1 / rs + cl / dt)) _ vv :=
    ((((hasDerivAt_id' _).const_mul gs).fun_add ((((hasDerivAt_id' _).sub_const vn).const_mul cs).div_const dt)).const_sub (us / rs + cl * vn / dt)).div_const (1 / rs + cl / dt)
  rw [hder.deriv]
  ring

/-- For a device with conduction current gs·(exp x − 1) and charge 2·cs·√(1 + x), at positive trial voltage x and accepted voltage t, the derivative of the voltage returned by one pass with respect to x is −(gs·exp x + cs/(√(1 + x)·dt))/YcS. This is minus the ratio of the device's differential step admittance to the circuit's step admittance. -/
theorem nonlinear_example_pass_map_slope (gs cs cl rs dt t x us YcS : ℝ) (hgs : 0 < gs) (hcs : 0 < cs) (hcl : 0 < cl)
    (hrs : 0 < rs) (hdt : 0 < dt) (ht : 0 < t) (hx : 0 < x) (eYcS : YcS = 1 / rs + cl / dt) :
    deriv (fun x ↦ (us / rs + cl * t / dt - gs * (exp x - 1) - (2 * cs * √(1 + x) - 2 * cs * √(1 + t)) / dt) / (1 / rs + cl / dt)) x = (-(gs * exp x + cs / (√(1 + x) * dt))) / YcS := by
  subst eYcS
  have hder : HasDerivAt (fun x ↦ (us / rs + cl * t / dt - gs * (exp x - 1) - (2 * cs * √(1 + x) - 2 * cs * √(1 + t)) / dt) / (1 / rs + cl / dt)) _ x :=
    (((((hasDerivAt_id' _).exp.sub_const 1).const_mul gs).const_sub (us / rs + cl * t / dt)).fun_sub ((((((hasDerivAt_id' _).const_add 1).sqrt (by positivity)).const_mul (2 * cs)).sub_const (2 * cs * √(1 + t))).div_const dt)).div_const (1 / rs + cl / dt)
  rw [hder.deriv]
  ring

end ErrorFactorOfTheStaggeredDevice
